import Mathlib

/-!
# Diffusive flux of silylene from a reacting gas to a wafer

Silylene (SiH₂), a trace species in a resting isothermal gas above a wafer at height z = 0, obeys the steady balance Ds·n″ − ks·n + Ps = 0 with wafer flux Ds·n′(0) = vv·n(0) (n: density; primes: d/dz). The constants are diffusion coefficient Ds, production rate per volume Ps, first-order loss rate ks (or kk) and uptake velocity vv. Ls (or Lk) is the decay length, bs (or bk) the surface-to-gas resistance ratio. For infinitely deep gas, ns is the bounded density profile, Ps/ks the bulk density, Js (or Jk) the wafer flux. With an inert wall at height Hs, that flux is JHs; ts = tanh(Hs/Ls). At the wafer, velocities are Maxwellian with first-order drift: n0 is the density, sg = √(k_B·T/m) (temperature T, molecular mass m), vb the mean thermal speed, sprob = 1/(1+q) the uptake probability per impact, vsp the corresponding uptake velocity.
-/

open Real

namespace DiffusiveFluxOfSilyleneFromA

/-- For the density profile of the deep gas, production minus gas-phase loss at height z > 0 equals Ps·exp(−z/Ls)/(1 + bs). -/
theorem net_chemical_source_decays_exponentially (z Ds Ls Ps vv bs ks ns : ℝ) (hz : 0 < z) (hDs : 0 < Ds) (hLs : 0 < Ls) (hPs : 0 < Ps)
    (hvv : 0 < vv) (ebs : bs = Ds / (Ls * vv)) (eks : ks = Ds / Ls ^ 2)
    (ens : ns = Ps / ks * (1 - exp ((-z) / Ls) / (1 + bs))) :
    Ps - ks * ns = Ps * exp ((-z) / Ls) / (1 + bs) := by
  subst ens eks ebs
  field_simp
  ring

/-- The flux Js = Ps·Ls/(1 + bs) equals the bulk density divided by the sum of the gas resistance Ls/Ds and the surface resistance 1/vv. -/
theorem flux_eq_bulk_density_over_series_resistances (Ds Ls Ps vv bs Js ks : ℝ) (hDs : 0 < Ds) (hLs : 0 < Ls) (hPs : 0 < Ps) (hvv : 0 < vv)
    (ebs : bs = Ds / (Ls * vv)) (eJs : Js = Ps * Ls / (1 + bs)) (eks : ks = Ds / Ls ^ 2) :
    Ps / ks / (Ls / Ds + 1 / vv) = Js := by
  subst eks eJs ebs
  field_simp

/-- The uptake velocity times the bulk density exceeds the flux Js by the factor 1 + 1/bs. -/
theorem bulk_density_estimate_overshoots_flux (Ds Ls Ps vv bs Js ks : ℝ) (hDs : 0 < Ds) (hLs : 0 < Ls) (hPs : 0 < Ps) (hvv : 0 < vv)
    (ebs : bs = Ds / (Ls * vv)) (eJs : Js = Ps * Ls / (1 + bs)) (eks : ks = Ds / Ls ^ 2) :
    vv * (Ps / ks) / Js = 1 + 1 / bs := by
  subst eks eJs ebs
  field_simp
  ring

/-- At fixed production rate, diffusion coefficient and loss rate, the logarithmic derivative of the deep-gas flux with respect to the uptake velocity, (vv/Jk)·∂Jk/∂vv, equals bk/(1 + bk). -/
theorem flux_log_derivative_wrt_uptake_velocity (Ds Ps vv kk Lk bk Jk : ℝ) (hDs : 0 < Ds) (hPs : 0 < Ps) (hvv : 0 < vv) (hkk : 0 < kk)
    (eLk : Lk = √(Ds / kk)) (ebk : bk = Ds / (Lk * vv)) (eJk : Jk = Ps * Lk / (1 + bk)) :
    vv * deriv (fun vv ↦ Ps * √(Ds / kk) / (1 + Ds / (√(Ds / kk) * vv))) vv / Jk = bk / (1 + bk) := by
  subst eJk ebk eLk
  have hder : HasDerivAt (fun vv ↦ Ps * √(Ds / kk) / (1 + Ds / (√(Ds / kk) * vv))) _ vv :=
    (hasDerivAt_const _ (Ps * √(Ds / kk))).fun_div (((hasDerivAt_const _ Ds).fun_div ((hasDerivAt_id' _).const_mul (√(Ds / kk))) (by positivity)).const_add 1) (by positivity)
  rw [hder.deriv]
  field_simp
  ring

/-- The hyperbolic-cosine density profile of a gas of depth Hs has zero derivative with respect to z at the inert wall z = Hs. -/
theorem finite_depth_profile_flat_at_inert_wall (Ds Ls Ps vv Hs : ℝ) (hDs : 0 < Ds) (hLs : 0 < Ls) (hPs : 0 < Ps) (hvv : 0 < vv)
    (hHs : 0 < Hs) :
    deriv (fun z ↦ Ps / (Ds / Ls ^ 2) * (1 - cosh ((Hs - z) / Ls) / (cosh (Hs / Ls) + Ds / (Ls * vv) * sinh (Hs / Ls)))) Hs + 1 = 1 := by
  have hder : HasDerivAt (fun z ↦ Ps / (Ds / Ls ^ 2) * (1 - cosh ((Hs - z) / Ls) / (cosh (Hs / Ls) + Ds / (Ls * vv) * sinh (Hs / Ls)))) _ Hs :=
    (((((hasDerivAt_id' _).const_sub Hs).div_const Ls).cosh.div_const (cosh (Hs / Ls) + Ds / (Ls * vv) * sinh (Hs / Ls))).const_sub 1).const_mul (Ps / (Ds / Ls ^ 2))
  rw [hder.deriv]
  norm_num

/-- For the hyperbolic-cosine density profile of a gas of depth Hs, the diffusive flux toward the wafer, Ds·n′(0), equals JHs = Ps·Ls·ts/(1 + bs·ts). -/
theorem finite_depth_diffusive_flux_at_wafer (Ds Ls Ps vv Hs bs ts JHs : ℝ) (hDs : 0 < Ds) (hLs : 0 < Ls) (hPs : 0 < Ps)
    (hvv : 0 < vv) (hHs : 0 < Hs) (ebs : bs = Ds / (Ls * vv)) (ets : ts = tanh (Hs / Ls))
    (eJHs : JHs = Ps * Ls * ts / (1 + bs * ts)) :
    Ds * deriv (fun z ↦ Ps / (Ds / Ls ^ 2) * (1 - cosh ((Hs - z) / Ls) / (cosh (Hs / Ls) + Ds / (Ls * vv) * sinh (Hs / Ls)))) 0 = JHs := by
  subst eJHs ets ebs
  have hder : HasDerivAt (fun z ↦ Ps / (Ds / Ls ^ 2) * (1 - cosh ((Hs - z) / Ls) / (cosh (Hs / Ls) + Ds / (Ls * vv) * sinh (Hs / Ls)))) _ 0 :=
    (((((hasDerivAt_id' _).const_sub Hs).div_const Ls).cosh.div_const (cosh (Hs / Ls) + Ds / (Ls * vv) * sinh (Hs / Ls))).const_sub 1).const_mul (Ps / (Ds / Ls ^ 2))
  rw [hder.deriv]
  simp only [Real.sinh_eq, Real.cosh_eq, Real.tanh_eq_sinh_div_cosh]
  field_simp
  ring

/-- For an uptake probability strictly between 0 and 1 and vsp = sprob·vb/(4·(1 − sprob/2)), the probability sprob times the impinging flux n0·vb/4 + n0·vsp/2 equals the net uptake flux n0·vsp. -/
theorem uptake_velocity_satisfies_impact_balance (sg n0 q sprob vb vsp : ℝ) (hsg : 0 < sg) (hn0 : 0 < n0) (hq : 0 < q)
    (hne : 4 * (1 - sprob / 2) ≠ 0) (esprob : sprob = 1 / (1 + q)) (evb : vb = √(8 / π) * sg)
    (evsp : vsp = sprob * vb / (4 * (1 - sprob / 2))) :
    sprob * (n0 * vb / 4 + n0 * vsp / 2) = n0 * vsp := by
  subst evsp evb esprob
  grind

end DiffusiveFluxOfSilyleneFromA
